import Mathlib

/-!
# Ridge regression versus minimum-norm interpolation for a film-thickness soft sensor

A soft sensor predicts atomic-layer-deposition thickness from p whitened pressure-trace features, using n independent training wafers, with p > n + 1. The thickness deviation is y = x·β + ε, with x ~ N(0, I) and independent noise ε ~ N(0, s²). For the n×p feature matrix X, let W = XXᵀ. The risk (mean squared new-wafer error) of ridge regression with penalty λ is s² + b²(1 − n/p) plus the expected sum, over the eigenvalues d of W, of the terms (b²λ²/p + s²d)/(d + λ)², where b = ‖β‖. Setting λ = 0 gives the minimum-norm interpolator. In the theorems, ds is one eigenvalue d, ls is the penalty λ, bs is the norm b, ss is the noise standard deviation s, and ps is the feature count p. All are taken as positive real numbers.
-/

open Real

namespace RidgeRegressionVersusMinimumNormInterpolation

/-- The risk term (b²λ²/p + s²d)/(d + λ)² of one eigenvalue d has derivative 2d(b²λ/p − s²)/(d + λ)³ with respect to the penalty λ. -/
theorem eigenvalue_risk_term_penalty_derivative (ds ls bs ss ps : ℝ) (hds : 0 < ds) (hls : 0 < ls) (hbs : 0 < bs) (hss : 0 < ss)
    (hps : 0 < ps) :
    deriv (fun ls ↦ (bs ^ 2 * ls ^ 2 / ps + ss ^ 2 * ds) / (ds + ls) ^ 2) ls = 2 * ds * (bs ^ 2 * ls / ps - ss ^ 2) / (ds + ls) ^ 3 := by
  have hder : HasDerivAt (fun ls ↦ (bs ^ 2 * ls ^ 2 / ps + ss ^ 2 * ds) / (ds + ls) ^ 2) _ ls :=
    (((((hasDerivAt_id' _).fun_pow 2).const_mul (bs ^ 2)).div_const ps).add_const (ss ^ 2 * ds)).fun_div (((hasDerivAt_id' _).const_add ds).fun_pow 2) (by positivity)
  rw [hder.deriv]
  field_simp
  ring

/-- At the penalty λ* = ps²/b², the risk term of one eigenvalue d equals s²/(d + λ*). -/
theorem eigenvalue_risk_term_at_tuned_penalty (ds bs ss ps : ℝ) (hds : 0 < ds) (hbs : 0 < bs) (hss : 0 < ss) (hps : 0 < ps) :
    (bs ^ 2 * (ps * ss ^ 2 / bs ^ 2) ^ 2 / ps + ss ^ 2 * ds) / (ds + ps * ss ^ 2 / bs ^ 2) ^ 2 = ss ^ 2 / (ds + ps * ss ^ 2 / bs ^ 2) := by
  field_simp
  ring

/-- For any positive λ, s²/d − s²/(d + λ) = s²λ/(d(d + λ)). At λ = λ* = ps²/b², the left side is the interpolator's risk term minus that of tuned ridge for one eigenvalue d. -/
theorem interpolator_minus_tuned_ridge_risk_term (ds ls ss : ℝ) (hds : 0 < ds) (hls : 0 < ls) (hss : 0 < ss) :
    ss ^ 2 / ds - ss ^ 2 / (ds + ls) = ss ^ 2 * ls / (ds * (ds + ls)) := by
  field_simp
  ring

end RidgeRegressionVersusMinimumNormInterpolation
